import Mathlib

/-!
# Strains and wall pressure for a molecule in a silica ring

A rigid spherical molecule widens a silica ring, modelled as a spherical cavity of radius a in an infinite, isotropic, linearly elastic medium with shear modulus Gs and bulk modulus Ks. The wall moves outward by d, the molecule's radius minus a; s is the distance from the centre. A radial displacement u(s) has radial strain u′ = du/ds (extension positive), dilatation θ = u′ + 2u/s, shear γ = u′ − u/s, radial stress Ks·θ + 4Gs·γ/3 and energy density Ks·θ²/2 + 2Gs·γ²/3. The trial displacement ufield = q1(a/s)² + q2(a/s)³, with amplitudes q1 and q2, has dilatation th and shear ga. The equilibrium displacement, taken as given, is ueq = d·a²/s², with dilatation theq, shear gaeq and energy density weq. Finally, vf = exp(1 − x) is a sample dimensionless displacement, with x = s/a.
-/

open Real

namespace StrainsAndWallPressureForA

/-- The dilatation of the trial displacement q1(a/s)² + q2(a/s)³ is −q2(a/s)⁴/a, independent of q1. -/
theorem trial_field_dilatation (s a q1 q2 ufield th : ℝ) (hs : 0 < s) (ha : 0 < a)
    (eufield : ufield = q1 * (a / s) ^ 2 + q2 * (a / s) ^ 3)
    (eth : th = deriv (fun s ↦ q1 * (a / s) ^ 2 + q2 * (a / s) ^ 3) s + 2 * ufield / s) :
    th = (-q2) * (a / s) ^ 4 / a := by
  subst eth eufield
  have hder : HasDerivAt (fun s ↦ q1 * (a / s) ^ 2 + q2 * (a / s) ^ 3) _ s :=
    ((((hasDerivAt_const _ a).fun_div (hasDerivAt_id' _) (by positivity)).fun_pow 2).const_mul q1).fun_add ((((hasDerivAt_const _ a).fun_div (hasDerivAt_id' _) (by positivity)).fun_pow 3).const_mul q2)
  rw [hder.deriv]
  grind

/-- The shear of the trial displacement q1(a/s)² + q2(a/s)³ is −(3q1(a/s)³ + 4q2(a/s)⁴)/a. -/
theorem trial_field_shear (s a q1 q2 ufield ga : ℝ) (hs : 0 < s) (ha : 0 < a)
    (eufield : ufield = q1 * (a / s) ^ 2 + q2 * (a / s) ^ 3)
    (ega : ga = deriv (fun s ↦ q1 * (a / s) ^ 2 + q2 * (a / s) ^ 3) s - ufield / s) :
    ga = (-(3 * q1 * (a / s) ^ 3 + 4 * q2 * (a / s) ^ 4)) / a := by
  subst ega eufield
  have hder : HasDerivAt (fun s ↦ q1 * (a / s) ^ 2 + q2 * (a / s) ^ 3) _ s :=
    ((((hasDerivAt_const _ a).fun_div (hasDerivAt_id' _) (by positivity)).fun_pow 2).const_mul q1).fun_add ((((hasDerivAt_const _ a).fun_div (hasDerivAt_id' _) (by positivity)).fun_pow 3).const_mul q2)
  rw [hder.deriv]
  grind

/-- For the displacement d·a²/s², the pressure on the wall, which is minus the radial stress at s = a, equals 4Gs·d/a. It does not depend on the bulk modulus. -/
theorem equilibrium_field_wall_pressure (a d Gs Ks : ℝ) (ha : 0 < a) (hd : 0 < d) (hGs : 0 < Gs) (hKs : 0 < Ks) :
    -(Ks * (deriv (fun s ↦ d * a ^ 2 / s ^ 2) a + 2 * (d * a ^ 2 / a ^ 2) / a) + 4 * Gs * (deriv (fun s ↦ d * a ^ 2 / s ^ 2) a - d * a ^ 2 / a ^ 2 / a) / 3) = 4 * Gs * d / a := by
  have hder : HasDerivAt (fun s ↦ d * a ^ 2 / s ^ 2) _ a :=
    (hasDerivAt_const _ (d * a ^ 2)).fun_div ((hasDerivAt_id' _).fun_pow 2) (by positivity)
  rw [hder.deriv]
  field_simp
  ring

/-- For the particular displacement vf = exp(1 − x), the squared dilatation minus the squared shear, both formed with the dimensionless radius x, equals 3/x² times the derivative of x·vf² with respect to x. -/
theorem dilatation_sq_sub_shear_sq_for_exponential_field (x vf : ℝ) (hx : 0 < x) (evf : vf = exp (1 - x)) :
    (deriv (fun x ↦ exp (1 - x)) x + 2 * vf / x) ^ 2 - (deriv (fun x ↦ exp (1 - x)) x - vf / x) ^ 2 = 3 * deriv (fun x ↦ x * (exp (1 - x)) ^ 2) x / x ^ 2 := by
  subst evf
  have hder1 : HasDerivAt (fun x ↦ exp (1 - x)) _ x :=
    ((hasDerivAt_id' _).const_sub 1).exp
  have hder2 : HasDerivAt (fun x ↦ x * (exp (1 - x)) ^ 2) _ x :=
    (hasDerivAt_id' _).fun_mul (((hasDerivAt_id' _).const_sub 1).exp.fun_pow 2)
  rw [hder1.deriv, hder2.deriv]
  field_simp
  ring

/-- For the displacement d·a²/s², the elastic energy density at distance s from the centre is 6Gs·d²·a⁴/s⁶, independent of the bulk modulus. -/
theorem equilibrium_field_energy_density (s a d Gs Ks ueq gaeq theq weq : ℝ) (hs : 0 < s) (ha : 0 < a) (hd : 0 < d) (hGs : 0 < Gs)
    (hKs : 0 < Ks) (eueq : ueq = d * a ^ 2 / s ^ 2)
    (egaeq : gaeq = deriv (fun s ↦ d * a ^ 2 / s ^ 2) s - ueq / s)
    (etheq : theq = deriv (fun s ↦ d * a ^ 2 / s ^ 2) s + 2 * ueq / s)
    (eweq : weq = Ks * theq ^ 2 / 2 + 2 * Gs * gaeq ^ 2 / 3) :
    weq = 6 * Gs * d ^ 2 * a ^ 4 / s ^ 6 := by
  subst eweq etheq egaeq eueq
  have hder : HasDerivAt (fun s ↦ d * a ^ 2 / s ^ 2) _ s :=
    (hasDerivAt_const _ (d * a ^ 2)).fun_div ((hasDerivAt_id' _).fun_pow 2) (by positivity)
  rw [hder.deriv]
  field_simp
  ring

/-- For the displacement d·a²/s², the radial strain at the wall s = a is −2d/a. -/
theorem equilibrium_field_radial_strain_at_wall (a d : ℝ) (ha : 0 < a) (hd : 0 < d) :
    deriv (fun s ↦ d * a ^ 2 / s ^ 2) a = (-2) * d / a := by
  have hder : HasDerivAt (fun s ↦ d * a ^ 2 / s ^ 2) _ a :=
    (hasDerivAt_const _ (d * a ^ 2)).fun_div ((hasDerivAt_id' _).fun_pow 2) (by positivity)
  rw [hder.deriv]
  field_simp
  ring

end StrainsAndWallPressureForA
